import Mathlib

/-!
# Algebraic steps in bounding the dispersion coefficient C₆ of two ions

Two identical ions, such as Li⁺, in spherical ground states and with non-overlapping charge clouds have the non-retarded dispersion energy −C₆/R⁶ at separation R. In atomic units, C₆ = (3/2) Σ f f′/[ab(a + b)], summed over the excited states of both ions. Here a > 0 and b > 0 are the excitation energies of the first and second ion, and f and f′ are the corresponding oscillator strengths.

An upper bound on C₆ comes from comparing 1/(a + b) with (1/a + 1/b)/4. For a lower bound, let x = 1/a + 1/b and let α = Σ f/a² be the static polarizability. Then C₆ is (3/2)α² times the mean of 1/x with weights f f′/(α²a²b²), and m > 0 denotes the mean of x with these weights. The theorems are the algebraic identities behind these bounds.
-/

open Real

namespace AlgebraicStepsInBoundingTheDispersion

/-- For positive excitation energies a and b, the difference between (1/a + 1/b)/4 and the reciprocal total excitation energy 1/(a + b) equals (a − b)²/[4ab(a + b)]. -/
theorem energy_denominator_gap_identity (a b : ℝ) (ha : 0 < a) (hb : 0 < b) :
    (1 / a + 1 / b) / 4 - 1 / (a + b) = (a - b) ^ 2 / (4 * a * b * (a + b)) := by
  field_simp
  ring

/-- For positive excitation energies a and b, the product of 1/(a²b²) and the reciprocal of 1/a + 1/b equals 1/[ab(a + b)], the energy factor in a term of C₆. -/
theorem dispersion_energy_factor_as_weighted_reciprocal (a b : ℝ) (ha : 0 < a) (hb : 0 < b) :
    1 / (a ^ 2 * b ^ 2 * (1 / a + 1 / b)) = 1 / (a * b * (a + b)) := by
  field_simp
  ring

/-- For positive x and m, the reciprocal 1/x minus its tangent line at m, namely 2/m − x/m², equals (x − m)²/(xm²). -/
theorem reciprocal_minus_tangent_at_mean (x m : ℝ) (hx : 0 < x) (hm : 0 < m) :
    1 / x - (2 / m - x / m ^ 2) = (x - m) ^ 2 / (x * m ^ 2) := by
  field_simp
  ring

end AlgebraicStepsInBoundingTheDispersion
